import Mathlib

/-!
# Screened Rutherford scattering of electrons

A nonrelativistic electron of mass mm and wave number kk is scattered elastically by an atom of atomic number Z through the angle θ, with u = 1 − cos θ. The potential energy at distance r is −g·exp(−b·r)/r, where g = Ze² in Gaussian units and 1/b is the screening radius; hh is the reduced Planck constant. The kinetic energy is E = hh²·kk²/(2·mm), and the squared momentum transfer divided by hh² is 2·kk²·u. The first Born amplitude is taken as given.

The screening parameter is s = b²/(4·kk²). The transport cross-section, the integral of u over the differential cross-section, is taken as 2πK·[log((1 + s)/s) − 1/(1 + s)] with K = g²/(4E²).
-/

open Real

namespace ScreenedRutherfordScatteringOfElectrons

/-- The square of the first Born amplitude for the screened Coulomb potential equals the screened Rutherford cross-section K/(u + 2s)², with K = g²/(4E²) and s = b²/(4·kk²). -/
theorem born_amplitude_sq_eq_screened_rutherford (u b mm g hh kk : ℝ) (hu : 0 < u) (hb : 0 < b) (hmm : 0 < mm) (hg : 0 < g) (hhh : 0 < hh)
    (hkk : 0 < kk) :
    (2 * mm * g / hh ^ 2 / (2 * kk ^ 2 * u + b ^ 2)) ^ 2 = g ^ 2 / (4 * (hh ^ 2 * kk ^ 2 / (2 * mm)) ^ 2) / (u + 2 * b ^ 2 / (4 * kk ^ 2)) ^ 2 := by
  field_simp
  ring

/-- The derivative of the transport cross-section divided by 2πK with respect to the screening parameter s is −1/(s(1 + s)²). -/
theorem deriv_reduced_transport_cross_section (s : ℝ) (hs : 0 < s) :
    deriv (fun s ↦ log ((1 + s) / s) - 1 / (1 + s)) s = (-1) / (s * (1 + s) ^ 2) := by
  have hder : HasDerivAt (fun s ↦ log ((1 + s) / s) - 1 / (1 + s)) _ s :=
    ((((hasDerivAt_id' _).const_add 1).fun_div (hasDerivAt_id' _) (by positivity)).log (by positivity)).fun_sub ((hasDerivAt_const _ 1).fun_div ((hasDerivAt_id' _).const_add 1) (by positivity))
  rw [hder.deriv]
  field_simp
  ring

end ScreenedRutherfordScatteringOfElectrons
